import Mathlib

/-!
# Island oxidation of a Si(111) layer: error propagation and edge length

A silicon layer, an unbounded plane unoxidised at time t = 0, oxidises by Poisson nucleation at constant rate J per unoxidised area. Islands grow from zero radius as discs with constant edge speed v. The expected oxidised fraction is X = 1 − exp(−x), where x = πJv²t³/3 = (t/τ)³ defines the time scale τ. Measuring X with standard error σ gives τ with relative error σ·exp(x)/(3x). The mean conversion time of a site is proportional to (Jv²)^(−1/3); multiplied by J, it gives the final island number per area n.

Let p and q be the independent relative standard errors of n and τ. To first order, ln J has variance p² + q², ln v has variance p²/4 + q², and their covariance is q² − p²/2. The oxide boundary length per area is (dX/dt)/v.
-/

open Real

namespace IslandOxidationOfASiLayer

/-- For x > 0, the factor exp(x)/x in the relative error of τ has the derivative exp(x)(x − 1)/x² with respect to x. -/
theorem deriv_time_scale_error_factor (x : ℝ) (hx : 0 < x) :
    deriv (fun x ↦ exp x / x) x = exp x * (x - 1) / x ^ 2 := by
  have hder : HasDerivAt (fun x ↦ exp x / x) _ x :=
    (hasDerivAt_id' _).exp.fun_div (hasDerivAt_id' _) (by positivity)
  rw [hder.deriv]
  ring

/-- With the given variances and covariance, the combination (Var(ln J) + 4 Var(ln v) + 4 Cov(ln J, ln v))/9, the first-order variance of the logarithm of the mean conversion time, equals q². The error p of the island count cancels. -/
theorem count_error_cancels_in_mean_conversion_time_variance (p q : ℝ) (hp : 0 < p) (hq : 0 < q) :
    (p ^ 2 + q ^ 2 + 4 * (p ^ 2 / 4 + q ^ 2) + 4 * (q ^ 2 - p ^ 2 / 2)) / 9 = q ^ 2 := by
  ring

/-- For positive J, v and t, the time derivative of the oxidised fraction 1 − exp(−πJv²t³/3) divided by the edge speed v, which is the boundary length per area, equals πJvt²·exp(−πJv²t³/3). -/
theorem edge_length_from_oxidised_fraction (J v t : ℝ) (hJ : 0 < J) (hv : 0 < v) (ht : 0 < t) :
    deriv (fun t ↦ 1 - exp ((-π) * J * v ^ 2 * t ^ 3 / 3)) t / v = π * J * v * t ^ 2 * exp ((-π) * J * v ^ 2 * t ^ 3 / 3) := by
  have hder : HasDerivAt (fun t ↦ 1 - exp ((-π) * J * v ^ 2 * t ^ 3 / 3)) _ t :=
    ((((hasDerivAt_id' _).fun_pow 3).const_mul ((-π) * J * v ^ 2)).div_const 3).exp.const_sub 1
  rw [hder.deriv]
  field_simp
  ring

end IslandOxidationOfASiLayer
